import Mathlib

/-!
# Breakdown voltage and least resistance of a uniform drift layer

A one-dimensional n-type layer of thickness W and uniform, fully ionised doping N lies between a blocking junction and a heavily doped contact. It breaks down when the junction field reaches the fixed value Ec; voltage outside the layer is neglected. q is the elementary charge, ep the permittivity, mob the constant electron mobility. In punch-through the field reaches the contact, and u = qNW/(ep·Ec) is its fractional drop. BV and BN are the breakdown voltages with and without punch-through, V is a prescribed breakdown voltage, and Rv is the undepleted layer's resistance times area at prescribed V in punch-through. The design of least resistance for V has thickness 3V/(2Ec) and doping 4·ep·Ec²/(9qV); dw and dn are the relative errors from these values, and t is their common value. lam is the factor by which thickness is multiplied.
-/

open Real

namespace BreakdownVoltageAndLeastResistanceOf

/-- In the punch-through formula, the relative sensitivity of the breakdown voltage to doping at fixed thickness is −u/(2 − u). -/
theorem doping_sensitivity_punch_through (W Ec q ep u : ℝ) (hW : 0 < W) (hEc : 0 < Ec) (hq : 0 < q) (hep : 0 < ep) (hu : 0 < u)
    (hne : Ec * W - q * (u * ep * Ec / (q * W)) * W ^ 2 / (2 * ep) ≠ 0) (hne1 : 2 - u ≠ 0) :
    u * ep * Ec / (q * W) * deriv (fun N ↦ Ec * W - q * N * W ^ 2 / (2 * ep)) (u * ep * Ec / (q * W)) / (Ec * W - q * (u * ep * Ec / (q * W)) * W ^ 2 / (2 * ep)) = (-u) / (2 - u) := by
  have hder : HasDerivAt (fun N ↦ Ec * W - q * N * W ^ 2 / (2 * ep)) _ (u * ep * Ec / (q * W)) :=
    ((((hasDerivAt_id' _).const_mul q).mul_const (W ^ 2)).div_const (2 * ep)).const_sub (Ec * W)
  rw [hder.deriv]
  field_simp

/-- Multiplying the thickness by lam and dividing the doping by lam multiplies the punch-through breakdown voltage by lam. -/
theorem breakdown_voltage_scaling (W N Ec q ep lam BV : ℝ) (hW : 0 < W) (hN : 0 < N) (hEc : 0 < Ec) (hq : 0 < q)
    (hep : 0 < ep) (hlam : 0 < lam) (eBV : BV = Ec * W - q * N * W ^ 2 / (2 * ep)) :
    Ec * (lam * W) - q * (N / lam) * (lam * W) ^ 2 / (2 * ep) = lam * BV := by
  subst eBV
  field_simp

/-- At fixed breakdown voltage V, the logarithmic derivative of the punch-through layer's resistance times area with respect to thickness is (2·Ec·W − 3V)/(W(Ec·W − V)). -/
theorem log_derivative_resistance_wrt_thickness (W Ec V ep mob Rv : ℝ) (hW : 0 < W) (hEc : 0 < Ec) (hV : 0 < V) (hep : 0 < ep)
    (hmob : 0 < mob) (hne : 2 * ep * mob * (Ec * W - V) ≠ 0) (hne1 : Rv ≠ 0)
    (hne2 : W * (Ec * W - V) ≠ 0) (eRv : Rv = W ^ 3 / (2 * ep * mob * (Ec * W - V))) :
    deriv (fun W ↦ W ^ 3 / (2 * ep * mob * (Ec * W - V))) W / Rv = (2 * Ec * W - 3 * V) / (W * (Ec * W - V)) := by
  subst eRv
  have hder : HasDerivAt (fun W ↦ W ^ 3 / (2 * ep * mob * (Ec * W - V))) _ W :=
    ((hasDerivAt_id' _).fun_pow 3).fun_div ((((hasDerivAt_id' _).const_mul Ec).sub_const V).const_mul (2 * ep * mob)) hne
  rw [hder.deriv]
  field_simp
  ring

/-- With thickness 3V/(2Ec) and doping 4·ep·Ec²/(9qV), the punch-through formula gives the breakdown voltage V. -/
theorem optimal_design_has_prescribed_voltage (Ec V q ep : ℝ) (hEc : 0 < Ec) (hV : 0 < V) (hq : 0 < q) (hep : 0 < ep) :
    Ec * (3 * V / (2 * Ec)) - q * (4 * ep * Ec ^ 2 / (9 * q * V)) * (3 * V / (2 * Ec)) ^ 2 / (2 * ep) = V := by
  field_simp
  ring

/-- At the thickness 3V/(2Ec), the resistance times area for breakdown voltage V equals the cube of this thickness divided by ep·mob·V. -/
theorem resistance_at_optimal_thickness (Ec V ep mob : ℝ) (hEc : 0 < Ec) (hV : 0 < V) (hep : 0 < ep) (hmob : 0 < mob)
    (hne : 2 * ep * mob * (Ec * (3 * V / (2 * Ec)) - V) ≠ 0) :
    (3 * V / (2 * Ec)) ^ 3 / (2 * ep * mob * (Ec * (3 * V / (2 * Ec)) - V)) = (3 * V / (2 * Ec)) ^ 3 / (ep * mob * V) := by
  field_simp
  ring

/-- For the same breakdown voltage V, the resistance times area at the punch-through boundary, where the thickness is 2V/Ec, is 32/27 of that at the thickness 3V/(2Ec). -/
theorem resistance_ratio_boundary_to_optimum (Ec V ep mob : ℝ) (hEc : 0 < Ec) (hV : 0 < V) (hep : 0 < ep) (hmob : 0 < mob)
    (hne : (3 * V / (2 * Ec)) ^ 3 / (2 * ep * mob * (Ec * (3 * V / (2 * Ec)) - V)) ≠ 0)
    (hne1 : 2 * ep * mob * (Ec * (2 * V / Ec) - V) ≠ 0)
    (hne2 : 2 * ep * mob * (Ec * (3 * V / (2 * Ec)) - V) ≠ 0) :
    (2 * V / Ec) ^ 3 / (2 * ep * mob * (Ec * (2 * V / Ec) - V)) / ((3 * V / (2 * Ec)) ^ 3 / (2 * ep * mob * (Ec * (3 * V / (2 * Ec)) - V))) = 32 / 27 := by
  field_simp
  ring

/-- At the design of least resistance, the relative sensitivity of the breakdown voltage to doping at fixed thickness is −1/2. -/
theorem doping_sensitivity_at_optimum (Ec V q ep : ℝ) (hEc : 0 < Ec) (hV : 0 < V) (hq : 0 < q) (hep : 0 < ep)
    (hne : Ec * (3 * V / (2 * Ec)) - q * (4 * ep * Ec ^ 2 / (9 * q * V)) * (3 * V / (2 * Ec)) ^ 2 / (2 * ep) ≠ 0) :
    4 * ep * Ec ^ 2 / (9 * q * V) * deriv (fun N ↦ Ec * (3 * V / (2 * Ec)) - q * N * (3 * V / (2 * Ec)) ^ 2 / (2 * ep)) (4 * ep * Ec ^ 2 / (9 * q * V)) / (Ec * (3 * V / (2 * Ec)) - q * (4 * ep * Ec ^ 2 / (9 * q * V)) * (3 * V / (2 * Ec)) ^ 2 / (2 * ep)) = (-1) / 2 := by
  have hder : HasDerivAt (fun N ↦ Ec * (3 * V / (2 * Ec)) - q * N * (3 * V / (2 * Ec)) ^ 2 / (2 * ep)) _ (4 * ep * Ec ^ 2 / (9 * q * V)) :=
    ((((hasDerivAt_id' _).const_mul q).mul_const ((3 * V / (2 * Ec)) ^ 2)).div_const (2 * ep)).const_sub (Ec * (3 * V / (2 * Ec)))
  rw [hder.deriv]
  field_simp
  ring

/-- At the doping for which the field just vanishes at the contact, the punch-through formula gives a relative sensitivity of the breakdown voltage to doping of −1. -/
theorem doping_sensitivity_at_boundary (W Ec q ep : ℝ) (hW : 0 < W) (hEc : 0 < Ec) (hq : 0 < q) (hep : 0 < ep)
    (hne : Ec * W - q * (ep * Ec / (q * W)) * W ^ 2 / (2 * ep) ≠ 0) :
    ep * Ec / (q * W) * deriv (fun N ↦ Ec * W - q * N * W ^ 2 / (2 * ep)) (ep * Ec / (q * W)) / (Ec * W - q * (ep * Ec / (q * W)) * W ^ 2 / (2 * ep)) = -1 := by
  have hder : HasDerivAt (fun N ↦ Ec * W - q * N * W ^ 2 / (2 * ep)) _ (ep * Ec / (q * W)) :=
    ((((hasDerivAt_id' _).const_mul q).mul_const (W ^ 2)).div_const (2 * ep)).const_sub (Ec * W)
  rw [hder.deriv]
  field_simp
  ring

/-- Without punch-through, the relative sensitivity of the breakdown voltage to doping is −1. -/
theorem doping_sensitivity_non_punch_through (N Ec q ep BN : ℝ) (hN : 0 < N) (hEc : 0 < Ec) (hq : 0 < q) (hep : 0 < ep)
    (eBN : BN = ep * Ec ^ 2 / (2 * q * N)) :
    N * deriv (fun N ↦ ep * Ec ^ 2 / (2 * q * N)) N / BN = -1 := by
  subst eBN
  have hder : HasDerivAt (fun N ↦ ep * Ec ^ 2 / (2 * q * N)) _ N :=
    (hasDerivAt_const _ (ep * Ec ^ 2)).fun_div ((hasDerivAt_id' _).const_mul (2 * q)) (by positivity)
  rw [hder.deriv]
  field_simp
  ring

/-- If thickness and doping exceed their least-resistance values by the fractions dw and dn, the punch-through formula gives a breakdown voltage of 3(1 + dw)/2 − (1 + dn)(1 + dw)²/2 times V. -/
theorem voltage_ratio_for_finite_errors (Ec V q ep dw dn : ℝ) (hEc : 0 < Ec) (hV : 0 < V) (hq : 0 < q) (hep : 0 < ep)
    (hdw : 0 < dw) (hdn : 0 < dn) :
    (Ec * ((1 + dw) * 3 * V / (2 * Ec)) - q * ((1 + dn) * 4 * ep * Ec ^ 2 / (9 * q * V)) * ((1 + dw) * 3 * V / (2 * Ec)) ^ 2 / (2 * ep)) / V = 3 * (1 + dw) / 2 - (1 + dn) * (1 + dw) ^ 2 / 2 := by
  field_simp
  ring

/-- For a common positive relative error t in thickness and doping, the voltage ratio 3(1 + t)/2 − (1 + t)³/2 equals 1 − 3t²/2 − t³/2, which has no linear term. -/
theorem voltage_ratio_for_common_error (t : ℝ) (ht : 0 < t) :
    3 * (1 + t) / 2 - (1 + t) ^ 3 / 2 = 1 - 3 * t ^ 2 / 2 - t ^ 3 / 2 := by
  ring

end BreakdownVoltageAndLeastResistanceOf
